import Mathlib

/-!
# Forming a small cavity in a hard-core liquid: two-molecule check and entropy

A classical liquid of N molecules is in equilibrium in a periodic box of fixed volume Vb. Its potential energy is translation invariant and independent of temperature, and it keeps molecular centres at least a distance d apart. A spherical cavity of radius R ≤ d/2 and volume x = 4πR³/3 excludes all centres. With number density ρ = N/Vb and q = ρx < 1, the reversible work of forming the cavity is W = −Ts·ln(1 − q), where Ts is the temperature in units with k_B = 1. This formula is taken as given below.

For two molecules interacting only through the hard core, z = 4πd³/3 is the volume that one centre excludes to the other. The configuration integral is then Vb(Vb − z) without the cavity and (Vb − x)(Vb − x − z) + xz − x² with it.
-/

open Real

namespace FormingASmallCavityInA

/-- The expression (Vb − x)(Vb − x − z) + xz − x² for the configuration integral of two hard-core molecules in the presence of the cavity equals (Vb − z)(Vb − 2x). -/
theorem two_molecule_cavity_integral_factorizes (z Vb x : ℝ) (hz : 0 < z) (hVb : 0 < Vb) (hx : 0 < x) :
    (Vb - x) * (Vb - x - z) + x * z - x ^ 2 = (Vb - z) * (Vb - 2 * x) := by
  ring

/-- The entropy of forming the cavity, taken as minus the temperature derivative of the work −Ts·ln(1 − q) at fixed q, equals ln(1 − q) in units of k_B. -/
theorem cavity_entropy_eq_log_one_sub_mean_occupation (Ts q : ℝ) (hTs : 0 < Ts) (hq : 0 < q) :
    -deriv (fun Ts ↦ (-Ts) * log (1 - q)) Ts = log (1 - q) := by
  have hder : HasDerivAt (fun Ts ↦ (-Ts) * log (1 - q)) _ Ts :=
    (hasDerivAt_id' _).fun_neg.mul_const (log (1 - q))
  rw [hder.deriv]
  ring

end FormingASmallCavityInA
